# Correlation energy of the symmetric Hubbard dimer at half filling: closed form and coupling limits

For two electrons on two equivalent sites, with hopping amplitude $t>0$, on-site interaction $U$ and an average of one electron per site, the correlation energy is

$$E_c(U)=2t-\tfrac12\sqrt{U^2+16t^2}.$$

It is never positive. It satisfies $E_c/U^2\to-1/(16t)$ as $U\to0$ and $E_c+U/2\to2t$ as $U\to\infty$. Here $E_c$ is the lowest energy among singlet states with this density, minus the energy of the determinant that doubly occupies the bonding orbital. The closed form is derived from that definition.

The closed form gives an exact value against which an approximate lattice density functional can be compared, for this two-site model at the density $(1,1)$.

```lean
import Mathlib

open Filter Topology

namespace HubbardDimerCorrelation

noncomputable section
```

## Singlet states and their energy

The Hamiltonian is $H=-t\sum_\sigma(c^\dagger_{1\sigma}c_{2\sigma}+\text{h.c.})+U\sum_i n_{i\uparrow}n_{i\downarrow}$, with no potential difference between the sites. The two-electron singlets are spanned by three configurations: both electrons on site 1, both on site 2, and the normalised covalent singlet with one electron on each site. Call their complex amplitudes $a$, $b$ and $c$.

Each doubly occupied configuration costs $U$, and hopping connects it to the covalent one with matrix element $-\sqrt2\,t$. The expectation value of $H$ is therefore

$$E=U(|a|^2+|b|^2)-2\sqrt2\,t\,\mathrm{Re}\,[c^*(a+b)].$$

In the code, `(starRingEnd ℂ) c` is the complex conjugate $c^*$. The definition starts from this expectation value; the operator $H$ itself is not constructed.

```lean
/-- Energy expectation value, hopping plus on-site repulsion, of the two-electron singlet with
amplitudes `a`, `b` for double occupation of the two sites and `c` for the covalent singlet. -/
def energy (t U : ℝ) (a b c : ℂ) : ℝ :=
  U * (‖a‖ ^ 2 + ‖b‖ ^ 2) - 2 * √2 * t * ((starRingEnd ℂ) c * (a + b)).re
```

A doubly occupied site holds two electrons, and the covalent configuration puts one on each site. The densities are thus $n_1=2|a|^2+|c|^2$ and $n_2=2|b|^2+|c|^2$. One function serves both sites, its first argument being the double-occupation amplitude of the site in question.

```lean
/-- Mean number of electrons on a site with double-occupation amplitude `d` and covalent
amplitude `c`. -/
def siteDensity (d c : ℂ) : ℝ := 2 * ‖d‖ ^ 2 + ‖c‖ ^ 2
```

Setting $n_1=n_2=1$ and adding the two equations gives $|a|^2+|b|^2+|c|^2=1$, so the density constraint already includes normalisation. The constrained search runs over the following set of energies.

```lean
/-- The energies of all singlet states with one electron per site on average. -/
def uniformEnergies (t U : ℝ) : Set ℝ :=
  {E | ∃ a b c : ℂ, siteDensity a c = 1 ∧ siteDensity b c = 1 ∧ energy t U a b c = E}
```

The reference state places both electrons in the bonding orbital $(\phi_1+\phi_2)/\sqrt2$, where $\phi_i$ is the orbital on site $i$. Expanding the product gives $a=b=1/2$ and $c=1/\sqrt2$, which has unit density on each site. This is the Kohn–Sham determinant for the uniform density, and its expectation value contains the noninteracting kinetic energy together with the Hartree and exchange terms.

```lean
/-- Energy of the determinant with both electrons in the bonding orbital. -/
def determinantEnergy (t U : ℝ) : ℝ :=
  energy t U ((1 / 2 : ℝ) : ℂ) ((1 / 2 : ℝ) : ℂ) ((√2 / 2 : ℝ) : ℂ)
```

What remains after subtracting it is the correlation energy. `sInf` is the infimum of a set of real numbers. Lean assigns it the value 0 when the set is empty or unbounded below, so the definition acquires its intended meaning once a minimum has been found.

```lean
/-- Correlation energy at uniform density: the constrained-search infimum of the energy minus
the energy of the bonding determinant. -/
def correlationEnergy (t U : ℝ) : ℝ := sInf (uniformEnergies t U) - determinantEnergy t U
```

## The bonding determinant

For real amplitudes $a=b=x$ and $c=y$ the energy reduces to

$$E=2Ux^2-4\sqrt2\,t\,xy.$$

The proof removes the complex casts and leaves the algebra to `ring`.

```lean
/-- The energy of a site-symmetric singlet with real amplitudes. -/
theorem energy_real (t U x y : ℝ) :
    energy t U (x : ℂ) (x : ℂ) (y : ℂ) = 2 * U * x ^ 2 - 4 * √2 * t * x * y := by
  simp only [energy, Complex.norm_real, Real.norm_eq_abs, sq_abs, Complex.conj_ofReal,
    ← Complex.ofReal_add, ← Complex.ofReal_mul, Complex.ofReal_re]
  ring
```

At $x=1/2$, $y=\sqrt2/2$ this gives $U/2-2t$: two electrons at orbital energy $-t$ each, and a probability of one half for double occupation. The only fact needed beyond the polynomial algebra is $(\sqrt2)^2=2$, which `linear_combination` inserts with the coefficient $-t$.

```lean
/-- The bonding determinant has energy `U/2 - 2t`. -/
theorem determinantEnergy_eq (t U : ℝ) : determinantEnergy t U = U / 2 - 2 * t := by
  have h2 : √2 ^ 2 = (2 : ℝ) := Real.sq_sqrt (by norm_num)
  rw [determinantEnergy, energy_real]
  linear_combination (-t) * h2
```

## A lower bound from Cauchy–Schwarz

Equal densities give $|a|=|b|$. Write $x=|a|$ and $y=|c|$, so that $2x^2+y^2=1$. Since $\mathrm{Re}\,z\le|z|$ and $|a+b|\le2x$, and since $t>0$,

$$E\ge2Ux^2-4\sqrt2\,t\,xy.$$

Relative phases therefore cannot lower the energy below its value for non-negative real amplitudes. Now define $A=y^2-2x^2$ and $B=2\sqrt2\,xy$. Then

$$A^2+B^2=(y^2+2x^2)^2=1,\qquad UA=U(1-4x^2),$$

and the bound becomes $E\ge\tfrac12\,[U-(UA+4tB)]$. The identity

$$(UA+4tB)^2=U^2+16t^2-(UB-4tA)^2$$

shows that $UA+4tB\le\sqrt{U^2+16t^2}$. Hence

$$E\ge\tfrac12\left(U-\sqrt{U^2+16t^2}\right).$$

In the proof, `hab` is the equality of moduli, `hre` the estimate of the hopping term, `hAB` the unit length of $(A,B)$, and `hid` the last identity. The two `generalize` lines replace the moduli by plain real numbers, after which only real algebra is left.

```lean
/-- Every singlet with one electron per site has energy at least `(U - √(U² + 16t²))/2`. -/
theorem energy_lower_bound {t : ℝ} (ht : 0 < t) (U : ℝ) {a b c : ℂ}
    (ha : siteDensity a c = 1) (hb : siteDensity b c = 1) :
    (U - √(U ^ 2 + 16 * t ^ 2)) / 2 ≤ energy t U a b c := by
  unfold siteDensity at ha hb
  have h2 : √2 ^ 2 = (2 : ℝ) := Real.sq_sqrt (by norm_num)
  -- equal densities force equal weights of the two ionic configurations
  have hab : ‖a‖ = ‖b‖ :=
    (sq_eq_sq₀ (norm_nonneg a) (norm_nonneg b)).1 (by linarith)
  have hre : ((starRingEnd ℂ) c * (a + b)).re ≤ ‖c‖ * (2 * ‖a‖) := by
    refine (Complex.re_le_norm _).trans ?_
    rw [norm_mul, RCLike.norm_conj]
    have h := norm_add_le a b
    exact mul_le_mul_of_nonneg_left (by linarith) (norm_nonneg c)
  have hre' := mul_le_mul_of_nonneg_left hre (show 0 ≤ 2 * √2 * t by positivity)
  unfold energy
  rw [← hab]
  generalize ‖a‖ = x at *
  generalize ‖c‖ = y at *
  -- Cauchy-Schwarz for the unit vector (A, B) and the vector (U, 4t)
  obtain ⟨A, hA⟩ : ∃ A, A = y ^ 2 - 2 * x ^ 2 := ⟨_, rfl⟩
  obtain ⟨B, hB⟩ : ∃ B, B = 2 * √2 * x * y := ⟨_, rfl⟩
  have hAB : A ^ 2 + B ^ 2 = 1 := by
    rw [hA, hB]
    linear_combination 4 * x ^ 2 * y ^ 2 * h2 + (y ^ 2 + 2 * x ^ 2 + 1) * ha
  have hid : (U * A + 4 * t * B) ^ 2 = U ^ 2 + 16 * t ^ 2 - (U * B - 4 * t * A) ^ 2 := by
    linear_combination (U ^ 2 + 16 * t ^ 2) * hAB
  have hle : U * A + 4 * t * B ≤ √(U ^ 2 + 16 * t ^ 2) :=
    (le_abs_self _).trans
      (Real.abs_le_sqrt (by linarith [sq_nonneg (U * B - 4 * t * A)]))
  have hUA : U * A = U - 4 * U * x ^ 2 := by
    rw [hA]
    linear_combination U * ha
  rw [hUA, hB] at hle
  linarith
```

## A state that reaches the bound

Let $R=\sqrt{U^2+16t^2}$. Because $t>0$, we have $R>U$ for either sign of $U$. Take

$$a=b=\frac{p}{\sqrt2},\qquad c=kp,\qquad p^2=\frac{R-U}{2R},\qquad k=\frac{4t}{R-U}.$$

From $R^2=U^2+16t^2$ follows $(R-U)^2+16t^2=2R(R-U)$, so $p^2(1+k^2)=1$ and both densities equal one. The energy is $p^2(U-4tk)$. Since $16t^2=(R-U)(R+U)$, the bracket is $U-(R+U)=-R$, and the energy is $(U-R)/2$.

`IsLeast` states that the value belongs to the set and that no element lies below it. The second half is the preceding bound. For the first, `hn` and `he` are the normalisation and energy identities just derived, and `hdens` turns the former into the density condition.

```lean
/-- The constrained search at one electron per site attains its minimum
`(U - √(U² + 16t²))/2`. -/
theorem isLeast_uniformEnergies {t : ℝ} (ht : 0 < t) (U : ℝ) :
    IsLeast (uniformEnergies t U) ((U - √(U ^ 2 + 16 * t ^ 2)) / 2) := by
  refine ⟨?_, fun E ⟨a, b, c, ha, hb, hE⟩ => hE ▸ energy_lower_bound ht U ha hb⟩
  have h2 : √2 ^ 2 = (2 : ℝ) := Real.sq_sqrt (by norm_num)
  have ht2 : 0 < t ^ 2 := by positivity
  have hR : √(U ^ 2 + 16 * t ^ 2) ^ 2 = U ^ 2 + 16 * t ^ 2 := Real.sq_sqrt (by positivity)
  have hR0 : 0 < √(U ^ 2 + 16 * t ^ 2) := Real.sqrt_pos.2 (by positivity)
  have hRU : U < √(U ^ 2 + 16 * t ^ 2) := Real.lt_sqrt_of_sq_lt (by linarith)
  generalize √(U ^ 2 + 16 * t ^ 2) = R at *
  have hd : R - U ≠ 0 := (sub_pos.2 hRU).ne'
  -- the minimiser has total ionic weight p ^ 2 and covalent amplitude k * p
  obtain ⟨p, hp⟩ : ∃ p : ℝ, p ^ 2 = (R - U) / (2 * R) :=
    ⟨_, Real.sq_sqrt (div_nonneg (by linarith) (by linarith))⟩
  have hn : (R - U) / (2 * R) * (1 + (4 * t / (R - U)) ^ 2) = 1 := by
    field_simp
    nlinarith [hR]
  have he : (R - U) / (2 * R) * (U - 4 * t * (4 * t / (R - U))) = (U - R) / 2 := by
    field_simp
    nlinarith [hR]
  rw [← hp] at hn he
  generalize 4 * t / (R - U) = k at *
  have hdens : siteDensity ((p * √2 / 2 : ℝ) : ℂ) ((k * p : ℝ) : ℂ) = 1 := by
    simp only [siteDensity, Complex.norm_real, Real.norm_eq_abs, sq_abs]
    linear_combination hn + p ^ 2 / 2 * h2
  refine ⟨_, _, _, hdens, hdens, ?_⟩
  rw [energy_real]
  linear_combination he + (U * p ^ 2 / 2 - 2 * t * k * p ^ 2) * h2
```

The search covers pure singlets only. The restriction does not raise the minimum: the two-electron eigenvalues of $H$ are $(U\pm R)/2$ and $U$ for singlets and zero for triplets, and since $R>|U|$ the lowest of them is $(U-R)/2$. No two-electron state, pure or mixed, has a lower energy.

Subtracting the determinant energy now gives

$$E_c=\frac{U-R}{2}-\left(\frac U2-2t\right)=2t-\frac R2.$$

```lean
/-- Closed form of the correlation energy of the symmetric dimer. -/
theorem correlationEnergy_eq {t : ℝ} (ht : 0 < t) (U : ℝ) :
    correlationEnergy t U = 2 * t - √(U ^ 2 + 16 * t ^ 2) / 2 := by
  rw [correlationEnergy, (isLeast_uniformEnergies ht U).csInf_eq, determinantEnergy_eq]
  ring
```

## Bounds at nonzero interaction

For $U\ne0$ we have $R>4t$, hence $E_c<0$. In the other direction, set $q=U^2/(8t)$. Then

$$(4t+q)^2=16t^2+U^2+q^2>R^2,$$

so $R<4t+q$ and $E_c>-q/2=-U^2/(16t)$. The second-order expression therefore overestimates the magnitude of the correlation energy at every nonzero coupling, attractive or repulsive. The two branches of the proof compare squares in just this way, with `nlinarith` supplying the polynomial inequalities.

```lean
/-- For nonzero interaction the correlation energy is negative and lies strictly above
`-U²/(16t)`. -/
theorem correlationEnergy_bounds {t U : ℝ} (ht : 0 < t) (hU : U ≠ 0) :
    -U ^ 2 / (16 * t) < correlationEnergy t U ∧ correlationEnergy t U < 0 := by
  have hU2 : 0 < U ^ 2 := by positivity
  rw [correlationEnergy_eq ht]
  constructor
  · have hq : U ^ 2 / (8 * t) * (8 * t) = U ^ 2 := div_mul_cancel₀ _ (by positivity)
    have hq0 : 0 < U ^ 2 / (8 * t) := by positivity
    have e : -U ^ 2 / (16 * t) = -(U ^ 2 / (8 * t)) / 2 := by ring
    rw [e]
    generalize U ^ 2 / (8 * t) = q at *
    have h : √(U ^ 2 + 16 * t ^ 2) < 4 * t + q :=
      (Real.sqrt_lt' (by positivity)).2 (by nlinarith [mul_pos hq0 hq0])
    linarith
  · have h : 4 * t < √(U ^ 2 + 16 * t ^ 2) := Real.lt_sqrt_of_sq_lt (by nlinarith)
    linarith
```

## Weak coupling

Multiplying and dividing by $4t+R$ removes the difference of nearly equal numbers:

$$\frac{E_c}{U^2}=\frac{4t-R}{2U^2}=\frac{16t^2-R^2}{2U^2(R+4t)}=-\frac{1}{2(R+4t)}.$$

The right-hand side is continuous at $U=0$, where $R=4t$, and its value there is $-1/(16t)$.

The filter `𝓝[≠] 0` means that $U$ approaches zero from both sides without taking the value zero. In the proof, `hc` is the continuity, `hv` the value at zero, and the final `linear_combination hR` confirms the rationalised form for $U\neq0$.

```lean
/-- Weak coupling: `Ec/U²` tends to `-1/(16t)` as `U` tends to zero. -/
theorem tendsto_weak_coupling {t : ℝ} (ht : 0 < t) :
    Tendsto (fun U => correlationEnergy t U / U ^ 2) (𝓝[≠] 0) (𝓝 (-1 / (16 * t))) := by
  have hc : ContinuousAt (fun U : ℝ => -1 / (2 * (√(U ^ 2 + 16 * t ^ 2) + 4 * t))) 0 := by
    apply ContinuousAt.div
    · fun_prop
    · fun_prop
    · positivity
  have h0 : √((0 : ℝ) ^ 2 + 16 * t ^ 2) = 4 * t := by
    rw [show (0 : ℝ) ^ 2 + 16 * t ^ 2 = (4 * t) ^ 2 by ring, Real.sqrt_sq (by positivity)]
  have hv : -1 / (2 * (√((0 : ℝ) ^ 2 + 16 * t ^ 2) + 4 * t)) = -1 / (16 * t) := by
    rw [h0]
    congr 1
    ring
  rw [← hv]
  refine (hc.tendsto.mono_left nhdsWithin_le_nhds).congr' ?_
  filter_upwards [self_mem_nhdsWithin] with U hU
  have hU' : U ≠ 0 := hU
  have hR : √(U ^ 2 + 16 * t ^ 2) ^ 2 = U ^ 2 + 16 * t ^ 2 := Real.sq_sqrt (by positivity)
  have hne : 2 * (√(U ^ 2 + 16 * t ^ 2) + 4 * t) ≠ 0 := by positivity
  -- rationalise the difference of 4t and the square root
  rw [correlationEnergy_eq ht, div_eq_div_iff hne (pow_ne_zero 2 hU')]
  linear_combination hR
```

The same rearrangement is useful in a program. In floating-point arithmetic, `2*t - sqrt(U*U + 16*t*t)/2` loses significant digits when $|U|\ll t$, because two nearly equal numbers are subtracted. The form $E_c=-U^2/[2(R+4t)]$ has no such subtraction and is the better reference value when an exact-diagonalisation code or an approximate functional is tested at small $U$.

## Strong coupling

For $U>0$, set $q=8t^2/U$, a new use of the letter. Then

$$(U+2q)^2=U^2+32t^2+4q^2\ge R^2,$$

so $R\le U+2q$. Together with $R\ge U$ this yields

$$2t-\frac{8t^2}{U}\le E_c+\frac U2\le2t.$$

Both outer expressions tend to $2t$ as $U\to\infty$. The lower estimate is not sharp, but it suffices for the limit.

Physically, the determinant keeps its probability of one half for double occupation and pays $U/2$ for it, whereas the exact state suppresses double occupation. The correlation energy has to cancel the determinant's energy $U/2-2t$ to leading order. In the proof, `h2` is the limit of the lower expression, and the two remaining goals are the two inequalities. Both are required only for sufficiently large $U$; the code proves the lower one for $U>0$ and the upper one for every $U$.

```lean
/-- Strong coupling: `Ec + U/2` tends to `2t` as `U` tends to infinity. -/
theorem tendsto_strong_coupling {t : ℝ} (ht : 0 < t) :
    Tendsto (fun U => correlationEnergy t U + U / 2) atTop (𝓝 (2 * t)) := by
  have h1 : Tendsto (fun U : ℝ => 8 * t ^ 2 / U) atTop (𝓝 0) :=
    tendsto_const_nhds.div_atTop tendsto_id
  have h2 : Tendsto (fun U : ℝ => 2 * t - 8 * t ^ 2 / U) atTop (𝓝 (2 * t)) := by
    simpa using h1.const_sub (2 * t)
  refine tendsto_of_tendsto_of_tendsto_of_le_of_le' h2 tendsto_const_nhds ?_ ?_
  · filter_upwards [eventually_gt_atTop 0] with U hU
    rw [correlationEnergy_eq ht]
    have hq : 8 * t ^ 2 / U * U = 8 * t ^ 2 := div_mul_cancel₀ _ hU.ne'
    have hq0 : 0 < 8 * t ^ 2 / U := by positivity
    generalize 8 * t ^ 2 / U = q at *
    have h : √(U ^ 2 + 16 * t ^ 2) ≤ U + 2 * q :=
      Real.sqrt_le_iff.2 ⟨by positivity, by nlinarith [sq_nonneg q, sq_nonneg t]⟩
    linarith
  · refine Eventually.of_forall fun U => ?_
    have h : U ≤ √(U ^ 2 + 16 * t ^ 2) :=
      (le_abs_self U).trans (Real.abs_le_sqrt (by nlinarith [sq_nonneg t]))
    simp only [correlationEnergy_eq ht]
    linarith
```

Rationalising the minimum energy instead of $E_c$ gives a neighbouring result:

$$\frac{U-R}{2}=-\frac{8t^2}{U+R},$$

which behaves as $-4t^2/U$ for large positive $U$. With the triplet at zero energy, this is the superexchange splitting $4t^2/U$ of the dimer, a consequence drawn here by hand and not stated in the code.

## Sign and limits together

The final theorem combines the two limits with $E_c\le0$ for every real $U$. The sign follows from $R\ge4t$, with $E_c=0$ at $U=0$, where the determinant is itself the minimiser. The hypothesis `0 < t` says that the sites are coupled and that the in-phase orbital is the bonding one. The theorem concerns equivalent sites at uniform density; unequal densities would require a separate constrained search.

```lean
/-- The correlation energy of the symmetric Hubbard dimer is nonpositive, behaves as `-U²/(16t)` as
`U` tends to zero, and as `-U/2 + 2t` as `U` tends to `+∞`. -/
theorem correlationEnergy_main {t : ℝ} (ht : 0 < t) :
    (∀ U, correlationEnergy t U ≤ 0) ∧
    Tendsto (fun U => correlationEnergy t U / U ^ 2) (𝓝[≠] 0) (𝓝 (-1 / (16 * t))) ∧
    Tendsto (fun U => correlationEnergy t U + U / 2) atTop (𝓝 (2 * t)) := by
  refine ⟨fun U => ?_, tendsto_weak_coupling ht, tendsto_strong_coupling ht⟩
  have h : 4 * t ≤ √(U ^ 2 + 16 * t ^ 2) :=
    (le_abs_self _).trans (Real.abs_le_sqrt (by nlinarith [sq_nonneg U]))
  rw [correlationEnergy_eq ht]
  linarith

end

end HubbardDimerCorrelation
```

```lean
#print axioms HubbardDimerCorrelation.correlationEnergy_eq
#print axioms HubbardDimerCorrelation.correlationEnergy_bounds
#print axioms HubbardDimerCorrelation.correlationEnergy_main
```

```
'HubbardDimerCorrelation.correlationEnergy_eq' depends on axioms: [propext, Classical.choice, Quot.sound]
'HubbardDimerCorrelation.correlationEnergy_bounds' depends on axioms: [propext, Classical.choice, Quot.sound]
'HubbardDimerCorrelation.correlationEnergy_main' depends on axioms: [propext, Classical.choice, Quot.sound]
```
